import Mathlib

/-!
# Exit angle of an ion beam from a strongly curved meniscus

Cold, nonrelativistic ions leave a zero-field spherical meniscus (aperture radius a, curvature radius R, positive when concave), cross a gap d radially and pass a thin exit lens. Rays are paraxial. The variable z = ln(r/|R|) measures the distance r from the centre of curvature; primes and deriv denote d/dz. The potential drop φ defines a function α through φ^(3/2) ∝ α², and Poisson's equation becomes 3α(α″ + α′) + α′² = 1. With S = a/d and x = d/R, the outward edge-ray angle is θ = −Sx(1 + α′/(3α)), evaluated at the exit; α′/(3α) is the lens's contribution.

The symbol wc = exp(−3z/4) is, up to a constant factor, the asymptotic form of α for a strongly concave meniscus (z → −∞). The symbol wv = √(2z/3) is its asymptotic form for a strongly convex meniscus (z ≫ 1).
-/

open Real

namespace ExitAngleOfAnIonBeam

/-- For α = exp(−3z/4), taken at z > 0, the factor −(1 + α′/(3α)) that multiplies Sx in the edge-ray angle equals −3/4. -/
theorem exponential_form_angle_factor_eq_neg_three_quarters (z wc : ℝ) (hz : 0 < z) (ewc : wc = exp ((-3) * z / 4)) :
    -(1 + deriv (fun z ↦ exp ((-3) * z / 4)) z / (3 * wc)) = (-3) / 4 := by
  subst ewc
  have hder : HasDerivAt (fun z ↦ exp ((-3) * z / 4)) _ z :=
    (((hasDerivAt_id' _).const_mul (-3)).div_const 4).exp
  rw [hder.deriv]
  field_simp
  ring

/-- For z > 0, α = √(2z/3) satisfies 3αα′ = 1, the dominant balance of Poisson's equation for a strongly convex meniscus. -/
theorem convex_form_satisfies_dominant_balance (z wv : ℝ) (hz : 0 < z) (ewv : wv = √(2 * z / 3)) :
    3 * wv * deriv (fun z ↦ √(2 * z / 3)) z = 1 := by
  subst ewv
  have hder : HasDerivAt (fun z ↦ √(2 * z / 3)) _ z :=
    (((hasDerivAt_id' _).const_mul 2).div_const 3).sqrt (by positivity)
  rw [hder.deriv]
  field_simp

/-- For α = √(2z/3) and z > 0, the exit lens's relative contribution α′/(3α) to the edge-ray angle equals 1/(6z). -/
theorem convex_form_lens_term_eq_inv_six_z (z wv : ℝ) (hz : 0 < z) (ewv : wv = √(2 * z / 3)) :
    deriv (fun z ↦ √(2 * z / 3)) z / (3 * wv) = 1 / (6 * z) := by
  subst ewv
  have hder : HasDerivAt (fun z ↦ √(2 * z / 3)) _ z :=
    (((hasDerivAt_id' _).const_mul 2).div_const 3).sqrt (by positivity)
  rw [hder.deriv]
  field_simp
  rw [Real.sq_sqrt (by positivity)]
  ring

end ExitAngleOfAnIonBeam
